import Mathlib

/-!
# Lamp decay time from a wafer's temperature overshoot: sensitivity to the ramp rate

A laterally uniform wafer with constant heat capacity C per area absorbs a lamp flux P, which decays as P·exp(−t/τ) after switch-off at t = 0. The loss flux L is constant, with P > L > 0. In the theorems, a = (P − L)/C is the ramp rate of the thickness-averaged temperature just before switch-off, b = L/C is the cooling rate without the lamp, counted positive, and log is the natural logarithm.

Energy conservation gives a peak temperature lying ΔT = τ·D above the temperature at switch-off, where D = a − b·log(1 + a/b). The lamp decay time is therefore τ = ΔT/D. This relation is taken as given; the theorems, in which D is written out, prove two calculus steps used to carry an error in a through to τ.
-/

open Real

namespace LampDecayTimeFromAWafer

/-- For positive a and b, the derivative of D = a − b·log(1 + a/b), the overshoot divided by the decay time, with respect to the ramp rate a at fixed cooling rate b is a/(a + b). -/
theorem deriv_overshoot_per_decay_time_wrt_ramp_rate (a b : ℝ) (ha : 0 < a) (hb : 0 < b) :
    deriv (fun a ↦ a - b * log (1 + a / b)) a = a / (a + b) := by
  have hder : HasDerivAt (fun a ↦ a - b * log (1 + a / b)) _ a :=
    (hasDerivAt_id' _).fun_sub (((((hasDerivAt_id' _).div_const b).const_add 1).log (by positivity)).const_mul b)
  rw [hder.deriv]
  field_simp
  ring

/-- For positive a and b and nonzero D, a·D·∂(1/D)/∂a = −a²/((a + b)·D), with the derivative taken at fixed b. This is the first-order relative change of 1/D, and so of τ = ΔT/D at fixed ΔT, per relative change of the ramp rate a. -/
theorem relative_sensitivity_of_decay_time_to_ramp_rate (a b : ℝ) (ha : 0 < a) (hb : 0 < b) (hne : a - b * log (1 + a / b) ≠ 0)
    (hne1 : (a + b) * (a - b * log (1 + a / b)) ≠ 0) :
    a * deriv (fun a ↦ 1 / (a - b * log (1 + a / b))) a * (a - b * log (1 + a / b)) = (-a ^ 2) / ((a + b) * (a - b * log (1 + a / b))) := by
  have hder : HasDerivAt (fun a ↦ 1 / (a - b * log (1 + a / b))) _ a :=
    (hasDerivAt_const _ 1).fun_div ((hasDerivAt_id' _).fun_sub (((((hasDerivAt_id' _).div_const b).const_add 1).log (by positivity)).const_mul b)) hne
  rw [hder.deriv]
  field_simp
  ring

end LampDecayTimeFromAWafer
